import Mathlib

/-!
# Fano resonance with two continua: profile and net area

A discrete level at energy E_r lies in two open continua, which are normalised per unit energy and not coupled to each other. Light excites the level with dipole amplitude D and the continua directly with amplitudes d1 and d2. The level couples to the continua with strengths v1 and v2. All five amplitudes are real, positive and constant across the resonance.

S = v1·d1 + v2·d2 is the interference sum, and W = v1² + v2² gives the level's width Γ = 2πW. Cross sections are divided by their common constant prefactor, so the direct background is bg = d1² + d2². The Fano parameter is qs = D/(πS), and rs = S²/(W·bg) is the correlation coefficient ρ². In the profile identity, q is the Fano parameter, taken as any positive number, and x = 2(E − E_r)/Γ is the reduced energy.
-/

open Real

namespace FanoResonanceWithTwoContinuaProfile

/-- The Fano fraction (q + x)²/(1 + x²) differs from 1 + q² by exactly (1 − qx)²/(1 + x²). -/
theorem fano_fraction_distance_from_one_add_q_sq (x q : ℝ) (hq : 0 < q) (hne : 1 + x ^ 2 ≠ 0) :
    1 + q ^ 2 - (q + x) ^ 2 / (1 + x ^ 2) = (1 - q * x) ^ 2 / (1 + x ^ 2) := by
  field_simp
  ring

/-- The expression bg·rs·(πΓ/2)·(qs² − 1) for the net area of the resonance, with Γ = 2πW, equals the level's strength D² minus the interference strength π²S². -/
theorem net_area_expression_eq_level_strength_sub_interference_strength (D d1 d2 v1 v2 S W bg qs rs : ℝ) (hD : 0 < D) (hd1 : 0 < d1) (hd2 : 0 < d2)
    (hv1 : 0 < v1) (hv2 : 0 < v2) (eS : S = v1 * d1 + v2 * d2) (eW : W = v1 ^ 2 + v2 ^ 2)
    (ebg : bg = d1 ^ 2 + d2 ^ 2) (eqs : qs = D / (π * S)) (ers : rs = S ^ 2 / (W * bg)) :
    bg * rs * (π * 2 * π * W / 2) * (qs ^ 2 - 1) = D ^ 2 - π ^ 2 * S ^ 2 := by
  subst ers eqs ebg eW eS
  field_simp

end FanoResonanceWithTwoContinuaProfile
